import Mathlib

/-!
# Bragg satellites of an interdiffusing multilayer: refraction and the ratio of decay rates

A two-component multilayer of period ds has a weak composition modulation and reflects X-rays of vacuum wavelength lam by single scattering. The mean medium has the real scattering-length density bz. At grazing angle θ, the normal wave number κ inside it obeys κ² = (2π/lam)² sin²θ − 4π·bz. Satellite m lies at the wave-vector transfer 2κ = qₘ = 2πm/ds.

During annealing at constant temperature, the linearized Cahn–Hilliard equation makes Fourier component m of the composition decay at the rate Γₘ = M₀qₘ²(f₂ + 2Kqₘ²). Here M₀ is the mobility and f₂ the second composition derivative of the free-energy density, both at the mean composition, and K multiplies the squared composition gradient in the free energy. With ss = 2Kq₁²/f₂, the ratio Γ₂/Γ₁ is 4(1 + 4·ss)/(1 + ss). The quantities ds, lam, bz and ss are taken positive.
-/

open Real

namespace BraggSatellitesOfAnInterdiffusingMultilayer

/-- For sin²θ = (3·lam/(2·ds))² + lam²·bz/π, the third-order Bragg condition with refraction, the squared wave-vector transfer 4κ² inside the mean medium equals q₃² = (2π·3/ds)². -/
theorem refracted_bragg_angle_gives_third_order_transfer_squared (ds lam bz : ℝ) (hds : 0 < ds) (hlam : 0 < lam) (hbz : 0 < bz) :
    4 * ((2 * π / lam) ^ 2 * ((3 * lam / (2 * ds)) ^ 2 + lam ^ 2 * bz / π) - 4 * π * bz) = (2 * π * 3 / ds) ^ 2 := by
  field_simp
  ring

/-- For ss > 0, the expression 4(1 + 4·ss)/(1 + ss) for the ratio of the second-order to the first-order decay rate equals 4(4 − 3/(1 + ss)). -/
theorem second_to_first_order_rate_ratio_rearranged (ss : ℝ) (hss : 0 < ss) :
    4 * (1 + 4 * ss) / (1 + ss) = 4 * (4 - 3 / (1 + ss)) := by
  field_simp
  ring

end BraggSatellitesOfAnInterdiffusingMultilayer
